import Mathlib

/-!
# Overlap volume of two balls and the low-density Boltzmann inversion for hard spheres

For a homogeneous classical fluid at low number density ρ, inverting the radial distribution function g gives −kT ln g(r) = v(r) − kTρY(r) + O(ρ²). Here v is the pair potential and Y is the convolution of the Mayer function exp(−v/kT) − 1 with itself. For hard spheres, Y is the volume common to two exclusion balls whose radius equals the hard-sphere diameter.

In the theorems, a and b are the radii of two balls and r is the distance between their centres. For |a − b| ≤ r ≤ a + b, their common region consists of two spherical caps, of heights Ha and Hb, and has volume Vab. The formulas for the cap heights and cap volumes are taken as given. In the hard-sphere case b = a, so a is the hard-sphere diameter and r = a is contact.
-/

open Real

namespace OverlapVolumeOfTwoBallsAnd

/-- For positive r, a and b, with cap heights Ha = a − (r² + a² − b²)/(2r) and Hb = b − (r² + b² − a²)/(2r), the cap volumes πHa²(3a − Ha)/3 and πHb²(3b − Hb)/3 add up to Vab = π(a + b − r)²[r² + 2r(a + b) − 3(a − b)²]/(12r). -/
theorem cap_volumes_sum_to_overlap_formula (r a b Ha Hb Vab : ℝ) (hr : 0 < r) (ha : 0 < a) (hb : 0 < b)
    (eHa : Ha = a - (r ^ 2 + a ^ 2 - b ^ 2) / (2 * r))
    (eHb : Hb = b - (r ^ 2 + b ^ 2 - a ^ 2) / (2 * r))
    (eVab : Vab = π * (a + b - r) ^ 2 * (r ^ 2 + 2 * r * (a + b) - 3 * (a - b) ^ 2) / (12 * r)) :
    π * Ha ^ 2 * (3 * a - Ha) / 3 + π * Hb ^ 2 * (3 * b - Hb) / 3 = Vab := by
  subst eVab eHb eHa
  field_simp
  ring

/-- For two balls of equal radius a > 0 with centres a distance r > 0 apart, the overlap formula reduces to (π/12)(2a − r)²(4a + r). -/
theorem overlap_formula_for_equal_radii (r a : ℝ) (hr : 0 < r) (ha : 0 < a) :
    π * (a + a - r) ^ 2 * (r ^ 2 + 2 * r * (a + a) - 3 * (a - a) ^ 2) / (12 * r) = π / 12 * (2 * a - r) ^ 2 * (4 * a + r) := by
  field_simp
  ring

/-- For two balls of equal radius a > 0 at the hard-sphere contact distance r = a, the overlap formula gives 5/2 times πa³/6, the volume of a hard sphere of diameter a. -/
theorem overlap_at_contact_is_five_halves_sphere_volume (a : ℝ) (ha : 0 < a) :
    π * (a + a - a) ^ 2 * (a ^ 2 + 2 * a * (a + a) - 3 * (a - a) ^ 2) / (12 * a) = 5 / 2 * π * a ^ 3 / 6 := by
  field_simp
  ring

end OverlapVolumeOfTwoBallsAnd
